import Mathlib

/-!
# Oxygen-pressure optimum in silane oxide deposition

Silane and oxygen react on a surface to deposit SiO₂. Both adsorb as molecules and compete for one kind of site, one site each. The adsorbed species don't interact and are randomly mixed, and the surface reaction is slow enough to leave both adsorption equilibria undisturbed. The deposition rate is k·θ_S·θ_O, with rate factor k and the fractions θ_S and θ_O of sites that hold silane and oxygen.

Here a = K_S·P_S and b = K_O·P_O are adsorption constant times pressure for silane and oxygen. The coverages are θ_S = a/(1 + a + b) and θ_O = b/(1 + a + b), so the rate divided by k is a·b/(1 + a + b)². In `oxygen_coverage_product_complete_square`, x is the oxygen coverage θ_O. In all other places x = b/(1 + a), which is the oxygen pressure divided by the pressure at which b = 1 + a.
-/

open Real

namespace OxygenPressureOptimumInSilaneOxide

/-- The rate divided by k equals a/(1 + a) times the oxygen coverage times the fraction of sites not held by oxygen. -/
theorem rate_eq_oxygen_coverage_product (a b : ℝ) (ha : 0 < a) (hb : 0 < b) :
    a * b / (1 + a + b) ^ 2 = a / (1 + a) * (b / (1 + a + b)) * (1 - b / (1 + a + b)) := by
  field_simp
  ring

/-- The product of the oxygen coverage x and the remaining fraction of sites 1 − x equals 1/4 minus the square of the coverage's deviation from 1/2. -/
theorem oxygen_coverage_product_complete_square (x : ℝ) (hx : 0 < x) :
    x * (1 - x) = 1 / 4 - (x - 1 / 2) ^ 2 := by
  ring

/-- At fixed silane pressure, the derivative of the rate with respect to b is zero at b = 1 + a. -/
theorem rate_stationary_at_b_eq_one_add_a (a : ℝ) (ha : 0 < a) :
    deriv (fun b ↦ a * b / (1 + a + b) ^ 2) (1 + a) = 0 := by
  have hder : HasDerivAt (fun b ↦ a * b / (1 + a + b) ^ 2) _ (1 + a) :=
    ((hasDerivAt_id' _).const_mul a).fun_div (((hasDerivAt_id' _).const_add (1 + a)).fun_pow 2) (by positivity)
  rw [hder.deriv]
  ring

/-- At b = 1 + a, the rate divided by k is a/(4(1 + a)). -/
theorem rate_at_b_eq_one_add_a (a : ℝ) (ha : 0 < a) :
    a * (1 + a) / (1 + a + (1 + a)) ^ 2 = a / (4 * (1 + a)) := by
  field_simp
  ring

/-- At the relative oxygen pressure x, the rate is 4x/(1 + x)² times its value at b = 1 + a. -/
theorem rate_in_terms_of_relative_pressure (a x : ℝ) (ha : 0 < a) (hx : 0 < x) :
    a * (x * (1 + a)) / (1 + a + x * (1 + a)) ^ 2 = a / (4 * (1 + a)) * 4 * x / (1 + x) ^ 2 := by
  field_simp

/-- The relative rate 4x/(1 + x)² is the same at the relative oxygen pressures x and 1/x. -/
theorem relative_rate_same_at_inverse_pressure (x : ℝ) (hx : 0 < x) :
    4 * (1 / x) / (1 + 1 / x) ^ 2 = 4 * x / (1 + x) ^ 2 := by
  field_simp
  ring

/-- The derivative of the relative rate 4x/(1 + x)² with respect to the relative oxygen pressure x is 4(1 − x)/(1 + x)³. -/
theorem deriv_relative_rate (x : ℝ) (hx : 0 < x) :
    deriv (fun x ↦ 4 * x / (1 + x) ^ 2) x = 4 * (1 - x) / (1 + x) ^ 3 := by
  have hder : HasDerivAt (fun x ↦ 4 * x / (1 + x) ^ 2) _ x :=
    ((hasDerivAt_id' _).const_mul 4).fun_div (((hasDerivAt_id' _).const_add 1).fun_pow 2) (by positivity)
  rw [hder.deriv]
  field_simp
  ring

end OxygenPressureOptimumInSilaneOxide
